import Mathlib

/-!
# Maxwell Garnett permittivity of a dielectric with closed spherical pores

An insulating film consists of a linear, isotropic solid skeleton of relative permittivity ks and closed, empty spherical pores of relative permittivity 1, which fill the fraction p of its volume. The fields are static and there is no free charge in the film. Each pore is taken to respond like a single sphere in an infinite skeleton, exposed to a uniform field equal to the mean skeleton field Em.

For one pore of radius a, r is the distance from its centre and th the angle from the field direction. The potential is −Em r cos th − a³ Em (ks − 1)/(2 ks + 1) · cos th/r² outside the pore and −3 ks/(2 ks + 1) · Em r cos th inside. The ratio of the pore field to Em is f, and kmg is the Maxwell Garnett permittivity of the film, relative to vacuum.
-/

open Real

namespace MaxwellGarnettPermittivityOfADielectric

/-- The potentials outside and inside the pore agree at its surface r = a. -/
theorem potential_continuous_at_pore_surface (ks th a Em : ℝ) (hks : 0 < ks) (hth : 0 < th) (ha : 0 < a) (hEm : 0 < Em) :
    (-Em) * a * cos th + (-a ^ 3) * Em * (ks - 1) / (2 * ks + 1) * cos th / a ^ 2 = (-(3 * ks / (2 * ks + 1))) * Em * a * cos th := by
  field_simp
  ring

/-- At r = a, ks times the radial derivative of the outside potential equals the radial derivative of the inside potential. The normal component of the electric displacement is therefore continuous there. -/
theorem normal_displacement_continuous_at_pore_surface (ks th a Em : ℝ) (hks : 0 < ks) (hth : 0 < th) (ha : 0 < a) (hEm : 0 < Em) :
    ks * deriv (fun r ↦ (-Em) * r * cos th + (-a ^ 3) * Em * (ks - 1) / (2 * ks + 1) * cos th / r ^ 2) a = deriv (fun r ↦ (-(3 * ks / (2 * ks + 1))) * Em * r * cos th) a := by
  have hder1 : HasDerivAt (fun r ↦ (-Em) * r * cos th + (-a ^ 3) * Em * (ks - 1) / (2 * ks + 1) * cos th / r ^ 2) _ a :=
    (((hasDerivAt_id' _).const_mul (-Em)).mul_const (cos th)).fun_add ((hasDerivAt_const _ ((-a ^ 3) * Em * (ks - 1) / (2 * ks + 1) * cos th)).fun_div ((hasDerivAt_id' _).fun_pow 2) (by positivity))
  have hder2 : HasDerivAt (fun r ↦ (-(3 * ks / (2 * ks + 1))) * Em * r * cos th) _ a :=
    ((hasDerivAt_id' _).const_mul ((-(3 * ks / (2 * ks + 1))) * Em)).mul_const (cos th)
  rw [hder1.deriv, hder2.deriv]
  field_simp
  ring

/-- With the field ratio f = 3 ks/(2 ks + 1), the mean displacement divided by the vacuum permittivity times the mean field equals the Maxwell Garnett permittivity kmg. -/
theorem effective_permittivity_eq_maxwell_garnett (ks p f kmg : ℝ) (hks : 0 < ks) (hp : 0 < p) (hne : 2 * ks + 1 + p * (ks - 1) ≠ 0)
    (hne1 : 1 - p + p * f ≠ 0) (ef : f = 3 * ks / (2 * ks + 1))
    (ekmg : kmg = ks * (2 * ks + 1 - 2 * p * (ks - 1)) / (2 * ks + 1 + p * (ks - 1))) :
    (ks * (1 - p) + p * f) / (1 - p + p * f) = kmg := by
  subst ekmg ef
  field_simp
  ring

/-- At pore fraction p = 1, the Maxwell Garnett formula gives the relative permittivity 1 of empty space. -/
theorem maxwell_garnett_at_full_porosity (ks : ℝ) (hks : 0 < ks) (hne : 2 * ks + 1 + 1 * (ks - 1) ≠ 0) :
    ks * (2 * ks + 1 - 2 * 1 * (ks - 1)) / (2 * ks + 1 + 1 * (ks - 1)) = 1 := by
  grind

end MaxwellGarnettPermittivityOfADielectric
